import Mathlib

/-!
# Surface-diffusion noise in the haze of an epitaxial layer

An initially flat layer grows at rate Rs for a time t, roughened by random deposition and smoothed by surface diffusion. Slopes are small and atoms do not desorb. Om is the atomic volume, gs the surface stiffness, kT the thermal energy k_BT, and Ms the adatom diffusivity times the number of adatoms per area. The height h obeys ∂h/∂t = −Ks·∇⁴h + noise, with Ks = Om²·gs·Ms/kT.

The noise of the diffusion current is taken to be white, independent of deposition, and of equilibrium strength. It multiplies the roughness spectrum at wavenumber q by 1 + q²ℓ², where ℓ² = 2·Om·Ms/Rs. For a detector band with lower edge qa, the relative increase in haze therefore exceeds qa²ℓ². The theorems are algebraic identities that rewrite ℓ² and this lower bound. All the quantities in them are positive.
-/

open Real

namespace SurfaceDiffusionNoiseInTheHaze

/-- The squared length ℓ² = 2·Om·Ms/Rs equals 2·Ks·kT/(gs·Om·Rs), where the smoothing coefficient Ks is written out as Om²·gs·Ms/kT. -/
theorem crossover_length_sq_in_terms_of_smoothing_coefficient (Om Rs Ms gs kT : ℝ) (hOm : 0 < Om) (hRs : 0 < Rs) (hMs : 0 < Ms) (hgs : 0 < gs)
    (hkT : 0 < kT) :
    2 * Om * Ms / Rs = 2 * (Om ^ 2 * gs * Ms / kT) * kT / (gs * Om * Rs) := by
  field_simp

/-- With ℓ² = 2·Ks·kT/(gs·Om·Rs), the quantity qa²ℓ² equals (d*/d)·(t/τ₁). Here d* = kT/(gs·Om·qa²) is a characteristic thickness, d = Rs·t is the layer thickness, and τ₁ = 1/(2·Ks·qa⁴) is the relaxation time of the roughness spectrum at the lower band edge. -/
theorem haze_correction_lower_bound_eq_thickness_ratio_mul_time_ratio (t Ks Om Rs gs kT qa : ℝ) (ht : 0 < t) (hKs : 0 < Ks) (hOm : 0 < Om) (hRs : 0 < Rs)
    (hgs : 0 < gs) (hkT : 0 < kT) (hqa : 0 < qa) :
    qa ^ 2 * 2 * Ks * kT / (gs * Om * Rs) = kT / (gs * Om * qa ^ 2) / (Rs * t) * (2 * Ks * qa ^ 4 * t) := by
  field_simp

end SurfaceDiffusionNoiseInTheHaze
